import Mathlib

/-!
# Hydrogen diffusion in Mg-doped AlGaN with saturable traps

Hydrogen diffuses in Mg-doped AlGaN without drift. Each immobile Mg atom traps at most one hydrogen atom; free and bound hydrogen are in local equilibrium. Nn is the Mg density, Kk the dissociation constant and hs the free hydrogen density. The trap occupancy is hs/(hs+Kk), and the total hydrogen density is cs = hs + Nn·hs/(hs+Kk). With ax = cs−Nn+Kk and Sx = √(ax²+4·Nn·Kk), the inverse relation is hs = (ax+Sx)/2 − Kk; fx denotes (1+ax/Sx)/2. At cs = Nn, the free density is hsat and the occupancy is thsat.

Only free hydrogen moves, with diffusivity D, so the effective diffusivity is D·dhs/dcs. With Arrhenius laws for D and Kk, its activation energy at fixed cs and Nn is the migration energy plus g times the binding energy, where g = (Sx−ax)(2·Kk−ax)/(2·Sx²).
-/

open Real

namespace HydrogenDiffusionInMgDopedAlgan

/-- When the free density equals Kk, so that half of the traps are filled, the total hydrogen density is Kk + Nn/2. -/
theorem total_density_at_half_occupancy (Nn Kk : ℝ) (hNn : 0 < Nn) (hKk : 0 < Kk) :
    Kk + Nn * Kk / (Kk + Kk) = Kk + Nn / 2 := by
  field_simp
  ring

/-- The capacity, the derivative of the total hydrogen density with respect to the free density hs, is 1 + Nn·Kk/(hs + Kk)². -/
theorem deriv_total_density_wrt_free_density (Nn Kk hs : ℝ) (hNn : 0 < Nn) (hKk : 0 < Kk) (hhs : 0 < hs) :
    deriv (fun hs ↦ hs + Nn * hs / (hs + Kk)) hs = 1 + Nn * Kk / (hs + Kk) ^ 2 := by
  have hder : HasDerivAt (fun hs ↦ hs + Nn * hs / (hs + Kk)) _ hs :=
    (hasDerivAt_id' _).fun_add (((hasDerivAt_id' _).const_mul Nn).fun_div ((hasDerivAt_id' _).add_const Kk) (by positivity))
  rw [hder.deriv]
  ring

/-- The traps' contribution to the capacity, Nn·Kk/(hs + Kk)², equals Nn/Kk times the square of the fraction of empty traps. -/
theorem trap_capacity_in_terms_of_empty_fraction (Nn Kk hs : ℝ) (hNn : 0 < Nn) (hKk : 0 < Kk) (hhs : 0 < hs) :
    Nn * Kk / (hs + Kk) ^ 2 = Nn / Kk * (1 - hs / (hs + Kk)) ^ 2 := by
  field_simp
  ring

/-- The derivative of the free density (ax + Sx)/2 − Kk with respect to the total density cs is fx = (1 + ax/Sx)/2. -/
theorem deriv_free_density_wrt_total_density (cs Nn Kk ax Sx fx : ℝ) (hcs : 0 < cs) (hNn : 0 < Nn) (hKk : 0 < Kk) (hne : Sx ≠ 0)
    (eax : ax = cs - Nn + Kk) (eSx : Sx = √(ax ^ 2 + 4 * Nn * Kk))
    (efx : fx = (1 + ax / Sx) / 2) :
    deriv (fun cs ↦ (cs - Nn + Kk + √((cs - Nn + Kk) ^ 2 + 4 * Nn * Kk)) / 2 - Kk) cs = fx := by
  subst efx eSx eax
  have hder : HasDerivAt (fun cs ↦ (cs - Nn + Kk + √((cs - Nn + Kk) ^ 2 + 4 * Nn * Kk)) / 2 - Kk) _ cs :=
    (((((hasDerivAt_id' _).sub_const Nn).add_const Kk).fun_add ((((((hasDerivAt_id' _).sub_const Nn).add_const Kk).fun_pow 2).add_const (4 * Nn * Kk)).sqrt (by positivity))).div_const 2).sub_const Kk
  rw [hder.deriv]
  ring

/-- At one hydrogen atom per Mg atom, cs = Nn, the free density (ax + Sx)/2 − Kk equals hsat = (√(Kk² + 4·Nn·Kk) − Kk)/2. -/
theorem free_density_at_one_hydrogen_per_mg (Nn Kk hsat : ℝ) (hNn : 0 < Nn) (hKk : 0 < Kk)
    (ehsat : hsat = (√(Kk ^ 2 + 4 * Nn * Kk) - Kk) / 2) :
    (Nn - Nn + Kk + √((Nn - Nn + Kk) ^ 2 + 4 * Nn * Kk)) / 2 - Kk = hsat := by
  subst ehsat
  ring

/-- At cs = Nn, the expression (1 + ax/Sx)/2 for the ratio of the effective to the free diffusivity equals 1/(1 + thsat). -/
theorem diffusivity_ratio_at_one_hydrogen_per_mg (Nn Kk hsat thsat : ℝ) (hNn : 0 < Nn) (hKk : 0 < Kk) (hne : hsat + Kk ≠ 0)
    (hne1 : √((Nn - Nn + Kk) ^ 2 + 4 * Nn * Kk) ≠ 0) (hne2 : 1 + thsat ≠ 0)
    (ehsat : hsat = (√(Kk ^ 2 + 4 * Nn * Kk) - Kk) / 2) (ethsat : thsat = hsat / (hsat + Kk)) :
    (1 + (Nn - Nn + Kk) / √((Nn - Nn + Kk) ^ 2 + 4 * Nn * Kk)) / 2 = 1 / (1 + thsat) := by
  subst ethsat ehsat
  grind

/-- At cs = Nn, the expression g = (Sx − ax)(2·Kk − ax)/(2·Sx²) for the coefficient of the binding energy in the activation energy equals thsat·(1 − thsat)/(1 + thsat)². -/
theorem binding_energy_coefficient_at_one_hydrogen_per_mg (Nn Kk hsat thsat : ℝ) (hNn : 0 < Nn) (hKk : 0 < Kk) (hne : hsat + Kk ≠ 0)
    (hne1 : 2 * (√((Nn - Nn + Kk) ^ 2 + 4 * Nn * Kk)) ^ 2 ≠ 0) (hne2 : (1 + thsat) ^ 2 ≠ 0)
    (ehsat : hsat = (√(Kk ^ 2 + 4 * Nn * Kk) - Kk) / 2) (ethsat : thsat = hsat / (hsat + Kk)) :
    (√((Nn - Nn + Kk) ^ 2 + 4 * Nn * Kk) - (Nn - Nn + Kk)) * (2 * Kk - (Nn - Nn + Kk)) / (2 * (√((Nn - Nn + Kk) ^ 2 + 4 * Nn * Kk)) ^ 2) = thsat * (1 - thsat) / (1 + thsat) ^ 2 := by
  subst ethsat ehsat
  grind

end HydrogenDiffusionInMgDopedAlgan
